import Mathlib

/-!
# The Kohn–Sham condition in a two-site model of twisted ethylene

The π bond of ethylene is modelled by two electrons in fixed orthonormal functions χ₁, χ₂, one per carbon atom; x is the torsion angle. The one-electron matrix has site energies −ds/2 and +ds/2 and off-diagonal element −bs·cos x. The Hartree-exchange-correlation energy is (us/4)(n₁² + n₂²), with site populations n₁, n₂. The mixing angle y defines the occupied Kohn–Sham orbital cos(y/2)χ₁ + sin(y/2)χ₂ and the virtual orbital −sin(y/2)χ₁ + cos(y/2)χ₂.

Twice the Kohn–Sham matrix element between these orbitals is

G = (ds − us·cos y)·sin y − 2·bs·cos x·cos y,

and the ground state satisfies G = 0. There the orbital gap is

Ds = (ds − us·cos y)·cos y + 2·bs·cos x·sin y.

These expressions are taken as given. The parameters bs and us are positive; the offset ds is positive, or zero for equivalent CH₂ groups.
-/

open Real

namespace TheKohnShamConditionInA

/-- The derivative of G with respect to the mixing angle y, at fixed torsion angle, equals the gap expression Ds plus the kernel term us·sin² y. -/
theorem mixing_angle_derivative_eq_gap_plus_kernel_term (x y bs us ds Ds : ℝ) (hbs : 0 < bs) (hus : 0 < us) (hds : 0 < ds)
    (eDs : Ds = (ds - us * cos y) * cos y + 2 * bs * cos x * sin y) :
    deriv (fun y ↦ (ds - us * cos y) * sin y - 2 * bs * cos x * cos y) y = Ds + us * (sin y) ^ 2 := by
  subst eDs
  have hder : HasDerivAt (fun y ↦ (ds - us * cos y) * sin y - 2 * bs * cos x * cos y) _ y :=
    ((((hasDerivAt_id' _).cos.const_mul us).const_sub ds).fun_mul (hasDerivAt_id' _).sin).fun_sub ((hasDerivAt_id' _).cos.const_mul (2 * bs * cos x))
  rw [hder.deriv]
  ring

/-- Half the derivative of G with respect to the torsion angle x, at fixed mixing angle y, equals bs·sin x·cos y. -/
theorem half_torsion_derivative_at_fixed_mixing_angle (x y bs us ds : ℝ) (hbs : 0 < bs) (hus : 0 < us) (hds : 0 < ds) :
    deriv (fun x ↦ (ds - us * cos y) * sin y - 2 * bs * cos x * cos y) x / 2 = bs * sin x * cos y := by
  have hder : HasDerivAt (fun x ↦ (ds - us * cos y) * sin y - 2 * bs * cos x * cos y) _ x :=
    (((hasDerivAt_id' _).cos.const_mul (2 * bs)).mul_const (cos y)).const_sub ((ds - us * cos y) * sin y)
  rw [hder.deriv]
  ring

/-- For equivalent CH₂ groups (ds = 0), G factorizes as (−cos y)·(us·sin y + 2·bs·cos x). -/
theorem kohn_sham_condition_factorizes_at_zero_offset (x y bs us : ℝ) (hbs : 0 < bs) (hus : 0 < us) :
    (0 - us * cos y) * sin y - 2 * bs * cos x * cos y = (-cos y) * (us * sin y + 2 * bs * cos x) := by
  ring

end TheKohnShamConditionInA
